import Mathlib

/-!
# Spring and field energy in a capacitive switch with a charged film

A rigid metal plate at potential 0 hangs on a linear spring, parallel to a dielectric film on an electrode. The electrode is at voltage V. The film has thickness d and relative permittivity epr, and its upper surface carries a uniform frozen charge s per area. The gap between film and plate has width g and permittivity e0, the vacuum permittivity. Fields beyond the plate's rim are left out.

The effective gap is y = g + d/epr, and y0 is its value at the spring's rest position. The spring's upward force divided by its spring constant is y0 − y.

The energy function G is the field energy minus V times the electrode charge. Per plate area it is taken as (s + e0·epr·V/d)²/(2(e0/g + e0·epr/d)) − e0·epr·V²/(2d). Its derivative with respect to g at fixed V is the closing force per area.
-/

open Real

namespace SpringAndFieldEnergyInA

/-- The spring force divided by the spring constant, times the square of the effective gap, is (y0 − y)·y². Its derivative with respect to the effective gap y is y·(2·y0 − 3·y). -/
theorem deriv_spring_force_mul_effective_gap_sq (y y0 : ℝ) (hy : 0 < y) (hy0 : 0 < y0) :
    deriv (fun y ↦ (y0 - y) * y ^ 2) y = y * (2 * y0 - 3 * y) := by
  have hder : HasDerivAt (fun y ↦ (y0 - y) * y ^ 2) _ y :=
    ((hasDerivAt_id' _).const_sub y0).fun_mul ((hasDerivAt_id' _).fun_pow 2)
  rw [hder.deriv]
  ring

/-- For a uniformly charged film, the derivative of G per plate area with respect to the gap g at fixed voltage V is e0·(V + s·d/(e0·epr))² / (2·(g + d/epr)²). -/
theorem deriv_energy_function_wrt_gap_at_fixed_voltage (g d epr e0 s V : ℝ) (hg : 0 < g) (hd : 0 < d) (hepr : 0 < epr) (he0 : 0 < e0)
    (hs : 0 < s) (hV : 0 < V) :
    deriv (fun g ↦ (s + e0 * epr * V / d) ^ 2 / (2 * (e0 / g + e0 * epr / d)) - e0 * epr * V ^ 2 / (2 * d)) g = e0 * (V + s * d / (e0 * epr)) ^ 2 / (2 * (g + d / epr) ^ 2) := by
  have hder : HasDerivAt (fun g ↦ (s + e0 * epr * V / d) ^ 2 / (2 * (e0 / g + e0 * epr / d)) - e0 * epr * V ^ 2 / (2 * d)) _ g :=
    ((hasDerivAt_const _ ((s + e0 * epr * V / d) ^ 2)).fun_div ((((hasDerivAt_const _ e0).fun_div (hasDerivAt_id' _) (by positivity)).add_const (e0 * epr / d)).const_mul 2) (by positivity)).sub_const (e0 * epr * V ^ 2 / (2 * d))
  rw [hder.deriv]
  field_simp
  ring

end SpringAndFieldEnergyInA
